import Mathlib

/-!
# Pressure-dependent pyrolysis in an enlarged AlGaN reactor

All lengths of an AlGaN showerhead reactor are enlarged by the factor s at fixed temperature and gas mixture. Keeping the Reynolds and Grashof numbers fixed makes the pressure P scale as s^(−3/2) and the gas velocity v as s^(1/2). The alkyl decomposes in the gas with the first-order rate constant k = k∞/(1 + P_h/P), where k∞ is the high-pressure limit and P_h the pressure at which k = k∞/2. The Damköhler number is Da = kL/v, with L the gap between showerhead and wafer. Subscripts 1 and 2 mark the small and the enlarged reactor.

In the theorems, p = P_h/P₁ is the half-pressure divided by the pressure of the small reactor, and y = √s is the square root of the enlargement factor. In these symbols, k₂/k₁ = (1 + p)/(1 + p y³) and Da₂/Da₁ = y k₂/k₁.
-/

open Real

namespace PressureDependentPyrolysisInAnEnlarged

/-- The ratio k₂/k₁ of the pyrolysis rate constants in the enlarged and the small reactor equals one minus the fractional reduction p(s^(3/2) − 1)/(1 + p s^(3/2)). -/
theorem rate_constant_ratio_eq_one_sub_reduction (s p : ℝ) (hs : 0 < s) (hp : 0 < p) :
    (1 + p) / (1 + p * (√s) ^ 3) = 1 - p * ((√s) ^ 3 - 1) / (1 + p * (√s) ^ 3) := by
  field_simp
  ring

/-- For the Damköhler ratio Da₂/Da₁ = (1 + p)y/(1 + p y³), the numerator minus the denominator is the product of y − 1 and 1 − p y(y + 1). -/
theorem damkohler_ratio_num_sub_denom_factorization (p y : ℝ) (hp : 0 < p) (hy : 0 < y) :
    (1 + p) * y - (1 + p * y ^ 3) = (y - 1) * (1 - p * y * (y + 1)) := by
  ring

end PressureDependentPyrolysisInAnEnlarged
